import Mathlib

/-!
# Edge dislocation near a free surface: Airy function and misfit prefactor

A coherently strained layer lies between a substrate and a cap, and can relax through long, straight edge dislocations with Burgers vector parallel to the free surface. All three regions form one isotropic, linear elastic half-space with shear modulus mu and Poisson ratio nus; bs is the magnitude of the Burgers vector.

A line lies at depth d below the surface, and x is the horizontal distance from it. At depth y its Airy stress function is φ = −D·bs·[(y − d) ln(r₁/r₂) − 2yd(y + d)/r₂²], with D = mu/(2π(1 − nus)), r₁² = x² + (y − d)² and r₂² = x² + (y + d)².

A layer with misfit f has in-plane stress −M f, where M = 2 mu(1 + nus)/(1 − nus). For layer thickness h, the limit of coherence is f h = A L, with A = D·bs/(2M) and L a dimensionless logarithmic factor.
-/

open Real

namespace EdgeDislocationNearAFreeSurface

/-- At the free surface, y = 0, the Airy function of the edge dislocation, divided by D·bs, is zero at every horizontal distance x > 0 from the line. -/
theorem airy_function_zero_at_free_surface (x d : ℝ) (hx : 0 < x) (hd : 0 < d) (hne : x ^ 2 + (0 + d) ^ 2 ≠ 0) :
    -((0 - d) * log ((x ^ 2 + (0 - d) ^ 2) / (x ^ 2 + (0 + d) ^ 2)) / 2 - 2 * d * 0 * (0 + d) / (x ^ 2 + (0 + d) ^ 2)) = 0 := by
  norm_num

/-- The prefactor A = D·bs/(2M) equals bs/(8π(1 + nus)), in which the shear modulus no longer appears. -/
theorem coherence_limit_prefactor_eq (mu nus bs : ℝ) (hmu : 0 < mu) (hnus : 0 < nus) (hbs : 0 < bs)
    (hne : 2 * (2 * mu * (1 + nus) / (1 - nus)) ≠ 0) (hne1 : 2 * π * (1 - nus) ≠ 0)
    (hne2 : 1 - nus ≠ 0) :
    mu / (2 * π * (1 - nus)) * bs / (2 * (2 * mu * (1 + nus) / (1 - nus))) = bs / (8 * π * (1 + nus)) := by
  field_simp
  ring

end EdgeDislocationNearAFreeSurface
